import Mathlib

/-!
# Width of a moving edge under the Lax–Friedrichs scheme

A surface of height φ(x,t) obeys φ_t + H(φ_x) = 0, with H(u) = h0 + h1·u + b·u²/2 and b = H″ > 0; Hq is H(u) at slope u. Faces of slopes uL (left) and uR (right) meet in an edge, with mean slope ub, jump dd = uL − uR > 0 and sideways speed sp = h1 + b·ub; cc = H(uL) − sp·uL.

The Lax–Friedrichs scheme has grid spacing hh, time step dt and dissipation term (al/2)(p⁺ − p⁻), with p± the one-sided slopes; lm = al·dt/hh. For a steadily travelling profile, the scheme's linear part is a sum of four shifts, −sp·dt, 0, hh, −hh, with weights 1/dt, al/hh − 1/dt, (sp − al)/(2hh), −(sp + al)/(2hh). Their moments lead to the edge width W = 4(al·hh − sp²·dt)/(b·dd), taken as given here.
-/

open Real

namespace WidthOfAMovingEdgeUnder

/-- For x > 0 and t > 0, the parabolic surface φ = (x − h1·t)²/(2b(t + 1)) − h0·t satisfies φ_t + H(φ_x) = 0. -/
theorem spreading_parabola_solves_height_equation (x t b h0 h1 : ℝ) (hx : 0 < x) (ht : 0 < t) (hb : 0 < b) :
    deriv (fun t ↦ (x - h1 * t) ^ 2 / (2 * b * (t + 1)) - h0 * t) t = -(h0 + h1 * deriv (fun x ↦ (x - h1 * t) ^ 2 / (2 * b * (t + 1)) - h0 * t) x + b * (deriv (fun x ↦ (x - h1 * t) ^ 2 / (2 * b * (t + 1)) - h0 * t) x) ^ 2 / 2) := by
  have hder1 : HasDerivAt (fun t ↦ (x - h1 * t) ^ 2 / (2 * b * (t + 1)) - h0 * t) _ t :=
    (((((hasDerivAt_id' _).const_mul h1).const_sub x).fun_pow 2).fun_div (((hasDerivAt_id' _).add_const 1).const_mul (2 * b)) (by positivity)).fun_sub ((hasDerivAt_id' _).const_mul h0)
  have hder2 : HasDerivAt (fun x ↦ (x - h1 * t) ^ 2 / (2 * b * (t + 1)) - h0 * t) _ x :=
    ((((hasDerivAt_id' _).sub_const (h1 * t)).fun_pow 2).div_const (2 * b * (t + 1))).sub_const (h0 * t)
  rw [hder1.deriv, hder2.deriv]
  field_simp
  ring

/-- The slope (H(uL) − H(uR))/dd of the chord of H between the two face slopes equals the edge speed sp = h1 + b·ub. -/
theorem chord_slope_eq_edge_speed (b dd ub h0 h1 sp uL uR : ℝ) (hb : 0 < b) (hdd : 0 < dd) (esp : sp = h1 + b * ub)
    (euL : uL = ub + dd / 2) (euR : uR = ub - dd / 2) :
    (h0 + h1 * uL + b * uL ^ 2 / 2 - (h0 + h1 * uR + b * uR ^ 2 / 2)) / dd = sp := by
  subst euR euL esp
  field_simp
  ring

/-- At any slope u, H(u) equals the chord cc + sp·u minus (b/2)(uL − u)(u − uR). -/
theorem hamiltonian_eq_chord_sub_quadratic (b dd ub h0 h1 u Hq sp uL cc uR : ℝ) (hb : 0 < b) (hdd : 0 < dd)
    (eHq : Hq = h0 + h1 * u + b * u ^ 2 / 2) (esp : sp = h1 + b * ub)
    (euL : uL = ub + dd / 2) (ecc : cc = h0 + h1 * uL + b * uL ^ 2 / 2 - sp * uL)
    (euR : uR = ub - dd / 2) :
    Hq = cc + sp * u - b * (uL - u) * (u - uR) / 2 := by
  subst euR ecc euL esp eHq
  ring

/-- The weights of the shifts −sp·dt, 0 and hh add up to minus the weight of the shift −hh, so the four weights sum to zero. -/
theorem shift_weights_sum_to_zero (b dt al hh ub h1 sp : ℝ) (hb : 0 < b) (hdt : 0 < dt) (hal : 0 < al) (hhh : 0 < hh)
    (esp : sp = h1 + b * ub) :
    1 / dt + (al / hh - 1 / dt) + (sp - al) / (2 * hh) = (sp + al) / (2 * hh) := by
  subst esp
  ring

/-- In the sum of weight times shift, the shifts ±hh together contribute sp, which cancels the contribution of the shift −sp·dt. -/
theorem shift_weights_first_moment_vanishes (b dt al hh ub h1 sp : ℝ) (hb : 0 < b) (hdt : 0 < dt) (hal : 0 < al) (hhh : 0 < hh)
    (esp : sp = h1 + b * ub) :
    (sp - al) / (2 * hh) * hh + (sp + al) / (2 * hh) * hh = sp * dt / dt := by
  subst esp
  field_simp
  ring

/-- The sum of weight times squared shift equals sp²·dt − al·hh. -/
theorem shift_weights_second_moment (b dt al hh ub h1 sp : ℝ) (hb : 0 < b) (hdt : 0 < dt) (hal : 0 < al) (hhh : 0 < hh)
    (esp : sp = h1 + b * ub) :
    (sp * dt) ^ 2 / dt + (sp - al) / (2 * hh) * hh ^ 2 - (sp + al) / (2 * hh) * hh ^ 2 = sp ^ 2 * dt - al * hh := by
  subst esp
  field_simp
  ring

/-- With al = b·dd, sp² = (b·dd/2)² and dt = lm·hh/al, the width expression 4(al·hh − sp²·dt)/(b·dd) equals 4·hh·(1 − lm/4). At fixed lm and hh this does not depend on the jump dd. -/
theorem width_independent_of_jump_for_scaled_dissipation (b dd lm hh : ℝ) (hb : 0 < b) (hdd : 0 < dd) (hlm : 0 < lm) (hhh : 0 < hh) :
    4 * (b * dd * hh - (b * dd / 2) ^ 2 * lm * hh / (b * dd)) / (b * dd) = 4 * hh * (1 - lm / 4) := by
  field_simp
  ring

end WidthOfAMovingEdgeUnder
